import Mathlib

/-!
# Core-polarisation quantum defect of non-penetrating orbitals

One non-relativistic electron moves in a non-penetrating orbital outside a spherical closed-shell core of net charge z and static dipole polarisability al. The core responds linearly and instantaneously, giving the potential −z/r − al/(2r⁴) at distance r (atomic units). The polarisation term is taken to first order. The principal and orbital quantum numbers n and l are treated as real, and a = n−l−1 is the number of radial nodes. A level with quantum defect dq has energy −z²/[2(n−dq)²]. Dl is the product (l−1/2)l(l+1/2)(l+1)(l+3/2). For l ≥ 1, mom4 is the mean value ⟨r⁻⁴⟩ in the unperturbed Coulomb orbital, defect is the first-order quantum defect, and dinf is its series limit as n → ∞. The closed forms of these three enter as hypotheses.
-/

open Real

namespace CorePolarisationQuantumDefectOfNon

/-- In the electron's field F = 1/r², the energy p²/(2·al) − pF of the core dipole, evaluated at the induced value p = al·F, equals −al/(2r⁴). -/
theorem induced_dipole_energy (r al : ℝ) (hr : 0 < r) (hal : 0 < al) :
    (al / r ^ 2) ^ 2 / (2 * al) - al / r ^ 2 / r ^ 2 = (-al) / (2 * r ^ 4) := by
  field_simp
  ring

/-- The coefficient g = l(l+1)/r² − 2z/r + z²/n² of the radial Coulomb equation u″ = gu has derivative −2l(l+1)/r³ + 2z/r² with respect to r. -/
theorem deriv_radial_equation_coefficient (r z l n : ℝ) (hr : 0 < r) (hz : 0 < z) (hl : 0 < l) (hn : 0 < n) :
    deriv (fun r ↦ l * (l + 1) / r ^ 2 - 2 * z / r + z ^ 2 / n ^ 2) r = (-2) * l * (l + 1) / r ^ 3 + 2 * z / r ^ 2 := by
  have hder : HasDerivAt (fun r ↦ l * (l + 1) / r ^ 2 - 2 * z / r + z ^ 2 / n ^ 2) _ r :=
    (((hasDerivAt_const _ (l * (l + 1))).fun_div ((hasDerivAt_id' _).fun_pow 2) (by positivity)).fun_sub ((hasDerivAt_const _ (2 * z)).fun_div (hasDerivAt_id' _) (by positivity))).add_const (z ^ 2 / n ^ 2)
  rw [hder.deriv]
  field_simp
  ring

/-- At fixed a > 0, the derivative of the Coulomb energy −z²/[2(a+l+1)²] with respect to l equals l + 1/2 times z²/[(a+l+1)³(l+1/2)]. -/
theorem deriv_coulomb_energy_wrt_l (z a l : ℝ) (hz : 0 < z) (ha : 0 < a) (hl : 0 < l) :
    deriv (fun l ↦ (-z ^ 2) / (2 * (a + l + 1) ^ 2)) l = (l + 1 / 2) * (z ^ 2 / ((a + l + 1) ^ 3 * (l + 1 / 2))) := by
  have hder : HasDerivAt (fun l ↦ (-z ^ 2) / (2 * (a + l + 1) ^ 2)) _ l :=
    (hasDerivAt_const _ (-z ^ 2)).fun_div (((((hasDerivAt_id' _).const_add a).add_const 1).fun_pow 2).const_mul 2) (by positivity)
  rw [hder.deriv]
  field_simp
  ring

/-- The derivative of the level energy −z²/[2(n−dq)²] with respect to the quantum defect dq, at dq = 0, is −z²/n³. -/
theorem deriv_level_energy_wrt_defect_at_zero (z n : ℝ) (hz : 0 < z) (hn : 0 < n) (hne : 2 * (n - 0) ^ 2 ≠ 0) :
    deriv (fun dq ↦ (-z ^ 2) / (2 * (n - dq) ^ 2)) 0 = (-z ^ 2) / n ^ 3 := by
  have hder : HasDerivAt (fun dq ↦ (-z ^ 2) / (2 * (n - dq) ^ 2)) _ 0 :=
    (hasDerivAt_const _ (-z ^ 2)).fun_div ((((hasDerivAt_id' _).const_sub n).fun_pow 2).const_mul 2) (by positivity)
  rw [hder.deriv]
  grind

/-- Given ⟨r⁻⁴⟩ = z⁴[3 − l(l+1)/n²]/(2n³·Dl), the quantity al·n³⟨r⁻⁴⟩/(2z²) equals the first-order quantum defect al·z²[3 − l(l+1)/n²]/(4·Dl). -/
theorem defect_from_mean_inverse_fourth_power (z al l n Dl defect mom4 : ℝ) (hz : 0 < z) (hal : 0 < al) (hl : 0 < l) (hn : 0 < n)
    (hne : 4 * Dl ≠ 0) (hne1 : 2 * n ^ 3 * Dl ≠ 0)
    (eDl : Dl = (l - 1 / 2) * l * (l + 1 / 2) * (l + 1) * (l + 3 / 2))
    (edefect : defect = al * z ^ 2 * (3 - l * (l + 1) / n ^ 2) / (4 * Dl))
    (emom4 : mom4 = z ^ 4 * (3 - l * (l + 1) / n ^ 2) / (2 * n ^ 3 * Dl)) :
    al * n ^ 3 * mom4 / (2 * z ^ 2) = defect := by
  subst emom4 edefect eDl
  field_simp
  ring

/-- The first-order quantum defect equals its series limit dinf = 3·al·z²/(4·Dl) times the factor 1 − l(l+1)/(3n²). -/
theorem defect_eq_series_limit_mul_factor (z al l n Dl defect dinf : ℝ) (hz : 0 < z) (hal : 0 < al) (hl : 0 < l) (hn : 0 < n)
    (hne : 4 * Dl ≠ 0) (eDl : Dl = (l - 1 / 2) * l * (l + 1 / 2) * (l + 1) * (l + 3 / 2))
    (edefect : defect = al * z ^ 2 * (3 - l * (l + 1) / n ^ 2) / (4 * Dl))
    (edinf : dinf = 3 * al * z ^ 2 / (4 * Dl)) :
    defect = dinf * (1 - l * (l + 1) / (3 * n ^ 2)) := by
  subst edinf edefect eDl
  ring

/-- For the nd series (l = 2), the first-order defect formula equals its series limit times 1 − 2/n². -/
theorem d_series_defect_eq_limit_mul_factor (z al n : ℝ) (hz : 0 < z) (hal : 0 < al) (hn : 0 < n) :
    al * z ^ 2 * (3 - 2 * (2 + 1) / n ^ 2) / (4 * ((2 - 1 / 2) * 2 * (2 + 1 / 2) * (2 + 1) * (2 + 3 / 2))) = 3 * al * z ^ 2 / (4 * ((2 - 1 / 2) * 2 * (2 + 1 / 2) * (2 + 1) * (2 + 3 / 2))) * (1 - 2 / n ^ 2) := by
  ring

/-- For the nf series (l = 3), the first-order defect formula equals its series limit times 1 − 4/n². -/
theorem f_series_defect_eq_limit_mul_factor (z al n : ℝ) (hz : 0 < z) (hal : 0 < al) (hn : 0 < n) :
    al * z ^ 2 * (3 - 3 * (3 + 1) / n ^ 2) / (4 * ((3 - 1 / 2) * 3 * (3 + 1 / 2) * (3 + 1) * (3 + 3 / 2))) = 3 * al * z ^ 2 / (4 * ((3 - 1 / 2) * 3 * (3 + 1 / 2) * (3 + 1) * (3 + 3 / 2))) * (1 - 4 / n ^ 2) := by
  ring

end CorePolarisationQuantumDefectOfNon
